import Mathlib

/-!
# Löwdin orbitals of two centres and the residual of the Mulliken approximation

Two real, normalised atomic orbitals on two centres have the overlap integral s; the hypotheses amount to 0 < s < 1. Symmetric (Löwdin) orthogonalisation mixes them using the inverse square root of their overlap matrix, whose diagonal element is pp = (1/√(1+s) + 1/√(1−s))/2 and whose off-diagonal element is qq = (1/√(1+s) − 1/√(1−s))/2. The numbers a and b are the values of the two atomic orbitals at one point in space, taken to be positive. The two Löwdin orbitals have the values f1 = pp·a + qq·b and f2 = qq·a + pp·b at that point. Mulliken's approximation replaces the product ab by s(a² + b²)/2, and dl = ab − s(a² + b²)/2 is the residual density that it discards. Zero differential overlap deletes the product f1·f2 in electron-repulsion integrals. The theorems are algebraic identities that use neither approximation.
-/

open Real

namespace LWdinOrbitalsOfTwoCentres

/-- The squares of the two Löwdin coefficients add up to 1/(1 − s²). -/
theorem lowdin_coefficients_sum_of_squares (s pp qq : ℝ) (hs : 0 < s) (hne : √(1 - s) ≠ 0) (hne1 : 1 - s ^ 2 ≠ 0)
    (epp : pp = (1 / √(1 + s) + 1 / √(1 - s)) / 2)
    (eqq : qq = (1 / √(1 + s) - 1 / √(1 - s)) / 2) :
    pp ^ 2 + qq ^ 2 = 1 / (1 - s ^ 2) := by
  subst eqq epp
  grind

/-- Twice the product of the two Löwdin coefficients equals −s/(1 − s²). -/
theorem lowdin_coefficients_twice_product (s pp qq : ℝ) (hs : 0 < s) (hne : √(1 - s) ≠ 0) (hne1 : 1 - s ^ 2 ≠ 0)
    (epp : pp = (1 / √(1 + s) + 1 / √(1 - s)) / 2)
    (eqq : qq = (1 / √(1 + s) - 1 / √(1 - s)) / 2) :
    2 * pp * qq = (-s) / (1 - s ^ 2) := by
  subst eqq epp
  grind

/-- At a point where both atomic orbitals are positive, the product of the two Löwdin orbitals equals the Mulliken residual dl divided by 1 − s². -/
theorem lowdin_overlap_density_eq_scaled_mulliken_residual (s a b dl pp qq f1 f2 : ℝ) (hs : 0 < s) (ha : 0 < a) (hb : 0 < b) (hne : √(1 - s) ≠ 0)
    (hne1 : 1 - s ^ 2 ≠ 0) (edl : dl = a * b - s * (a ^ 2 + b ^ 2) / 2)
    (epp : pp = (1 / √(1 + s) + 1 / √(1 - s)) / 2)
    (eqq : qq = (1 / √(1 + s) - 1 / √(1 - s)) / 2) (ef1 : f1 = pp * a + qq * b)
    (ef2 : f2 = qq * a + pp * b) :
    f1 * f2 = dl / (1 - s ^ 2) := by
  subst ef2 ef1 eqq epp edl
  grind

/-- At a point where both atomic orbitals are positive, the sum of the two Löwdin densities equals the sum of the two atomic densities minus 2s/(1 − s²) times the Mulliken residual dl. -/
theorem lowdin_density_sum_eq_atomic_sum_minus_residual_term (s a b dl pp qq f1 f2 : ℝ) (hs : 0 < s) (ha : 0 < a) (hb : 0 < b) (hne : √(1 - s) ≠ 0)
    (hne1 : 1 - s ^ 2 ≠ 0) (edl : dl = a * b - s * (a ^ 2 + b ^ 2) / 2)
    (epp : pp = (1 / √(1 + s) + 1 / √(1 - s)) / 2)
    (eqq : qq = (1 / √(1 + s) - 1 / √(1 - s)) / 2) (ef1 : f1 = pp * a + qq * b)
    (ef2 : f2 = qq * a + pp * b) :
    f1 ^ 2 + f2 ^ 2 = a ^ 2 + b ^ 2 - 2 * s * dl / (1 - s ^ 2) := by
  subst ef2 ef1 eqq epp edl
  grind

end LWdinOrbitalsOfTwoCentres
